import Mathlib

/-!
# Activation energies of arsenic diffusion and self-diffusion in germanium

Substitutional arsenic in germanium diffuses by pairing with a neighbouring vacancy, and germanium itself diffuses through free vacancies. Vacancies are the only channel, their site fraction is small and uniform, and no electric field acts. Pairing is in local equilibrium without vibrational entropy of binding, and few arsenic atoms are paired. Energies and prefactors do not depend on temperature.

Here b = 1/(k_B T), and the activation energy of a diffusivity D is −d ln D/db. For arsenic, xs is the free-vacancy site fraction, held fixed by injection, ub the energy released on pairing, and d0·exp(−b·um) the diffusivity of the pair. For self-diffusion, x0·exp(−b·uf) is the equilibrium vacancy site fraction with formation energy uf, dv0·exp(−b·uv) the vacancy diffusivity, and fc the constant correlation factor.
-/

open Real

namespace ActivationEnergiesOfArsenicDiffusionAnd

/-- At a fixed free-vacancy fraction, the activation energy of arsenic diffusion is the activation energy of the pair diffusivity minus the energy released on pairing. -/
theorem arsenic_activation_energy_at_fixed_vacancy_fraction (b um ub d0 xs : ℝ) (hb : 0 < b) (hum : 0 < um) (hub : 0 < ub) (hd0 : 0 < d0)
    (hxs : 0 < xs) :
    -deriv (fun b ↦ log (4 * xs * exp (b * ub) * d0 * exp ((-b) * um))) b = um - ub := by
  have hder : HasDerivAt (fun b ↦ log (4 * xs * exp (b * ub) * d0 * exp ((-b) * um))) _ b :=
    (((((hasDerivAt_id' _).mul_const ub).exp.const_mul (4 * xs)).mul_const d0).fun_mul ((hasDerivAt_id' _).fun_neg.mul_const um).exp).log (by positivity)
  rw [hder.deriv]
  field_simp
  ring

/-- With vacancies at their equilibrium fraction, the activation energy of self-diffusion is the vacancy formation energy plus the activation energy of the vacancy diffusivity. -/
theorem self_diffusion_activation_energy_at_vacancy_equilibrium (b uf uv dv0 x0 fc : ℝ) (hb : 0 < b) (huf : 0 < uf) (huv : 0 < uv) (hdv0 : 0 < dv0)
    (hx0 : 0 < x0) (hfc : 0 < fc) :
    -deriv (fun b ↦ log (fc * x0 * exp ((-b) * uf) * dv0 * exp ((-b) * uv))) b = uf + uv := by
  have hder : HasDerivAt (fun b ↦ log (fc * x0 * exp ((-b) * uf) * dv0 * exp ((-b) * uv))) _ b :=
    (((((hasDerivAt_id' _).fun_neg.mul_const uf).exp.const_mul (fc * x0)).mul_const dv0).fun_mul ((hasDerivAt_id' _).fun_neg.mul_const uv).exp).log (by positivity)
  rw [hder.deriv]
  field_simp
  ring

end ActivationEnergiesOfArsenicDiffusionAnd
